import Mathlib

/-!
# Dose gradients around a hole printed by two crossed line exposures

A thin positive-tone resist with a sharp threshold receives two equal sinusoidal line exposures of pitch P at right angles, whose doses add. With phases X = 2πx/P and Y = 2πy/P, the summed dose is D₀(2 + V·f), where D₀ is each exposure's mean dose, V its modulation, and f = cos X + cos Y. The edge of a hole is a contour of f around the dose maximum at the origin.

The theorems use polar coordinates, X = Rr·cos ph and Y = Rr·sin ph. Here Rr is the dimensionless distance from the hole centre, corresponding to the length P·Rr/(2π) on the wafer, and ph is the angle from the X axis. The real variable u stands for a phase such as X or Y in the function (sin u)/u, which enters the angular derivative of f.
-/

open Real

namespace DoseGradientsAroundAHolePrinted

/-- For Rr > 0 and ph > 0, the derivative of f = cos X + cos Y with respect to Rr at fixed ph is −(X sin X + Y sin Y)/Rr, where X = Rr·cos ph and Y = Rr·sin ph. -/
theorem radial_derivative_of_dose_profile (Rr ph : ℝ) (hRr : 0 < Rr) (hph : 0 < ph) :
    deriv (fun Rr ↦ cos (Rr * cos ph) + cos (Rr * sin ph)) Rr = (-(Rr * cos ph * sin (Rr * cos ph) + Rr * sin ph * sin (Rr * sin ph))) / Rr := by
  have hder : HasDerivAt (fun Rr ↦ cos (Rr * cos ph) + cos (Rr * sin ph)) _ Rr :=
    ((hasDerivAt_id' _).mul_const (cos ph)).cos.fun_add ((hasDerivAt_id' _).mul_const (sin ph)).cos
  rw [hder.deriv]
  field_simp
  ring

/-- For Rr > 0 and ph > 0, the derivative of f = cos X + cos Y with respect to ph at fixed Rr is Y sin X − X sin Y, where X = Rr·cos ph and Y = Rr·sin ph. -/
theorem angular_derivative_of_dose_profile (Rr ph : ℝ) (hRr : 0 < Rr) (hph : 0 < ph) :
    deriv (fun ph ↦ cos (Rr * cos ph) + cos (Rr * sin ph)) ph = Rr * sin ph * sin (Rr * cos ph) - Rr * cos ph * sin (Rr * sin ph) := by
  have hder : HasDerivAt (fun ph ↦ cos (Rr * cos ph) + cos (Rr * sin ph)) _ ph :=
    ((hasDerivAt_id' _).cos.const_mul Rr).cos.fun_add ((hasDerivAt_id' _).sin.const_mul Rr).cos
  rw [hder.deriv]
  ring

/-- For u > 0, the expression u cos u − sin u, which is the numerator of the derivative of (sin u)/u, has the derivative −u sin u with respect to u. -/
theorem derivative_of_sinc_slope_numerator (u : ℝ) (hu : 0 < u) :
    deriv (fun u ↦ u * cos u - sin u) u = (-u) * sin u := by
  have hder : HasDerivAt (fun u ↦ u * cos u - sin u) _ u :=
    ((hasDerivAt_id' _).fun_mul (hasDerivAt_id' _).cos).fun_sub (hasDerivAt_id' _).sin
  rw [hder.deriv]
  ring

end DoseGradientsAroundAHolePrinted
